import Mathlib

/-!
# Carbon fraction of a Si–C film grown from trisilane or silane with methylsilane

A film grows from methylsilane, CH₃SiH₃, together with either silane, SiH₄, or trisilane, Si₃H₈. These molecules are the only sources of silicon and carbon, and the atoms they leave stay in the film. Each reacting silane leaves one Si atom, each trisilane three Si, and each methylsilane one Si and one C. The carbon fraction y is the number of C atoms divided by the number of Si and C atoms together.

The number of methylsilane molecules that react, divided by that of silane, is rho; divided by that of trisilane, it is r. The count gives y = rho/(1 + 2 rho) with silane and y = r/(3 + 2r) with trisilane. In a more general count, a reacting trisilane leaves on average nu Si atoms, and a methylsilane sig Si and kap C atoms, so that y = kap r/(nu + (sig + kap) r).
-/

open Real

namespace CarbonFractionOfASiC

/-- For a film grown from silane and methylsilane, with carbon fraction y = rho/(1 + 2 rho), the carbon-to-silicon ratio y/(1 − y) equals rho/(1 + rho). -/
theorem carbon_to_silicon_ratio_from_carbon_fraction (rho : ℝ) (hrho : 0 < rho) (hne : 1 - rho / (1 + 2 * rho) ≠ 0) :
    rho / (1 + 2 * rho) / (1 - rho / (1 + 2 * rho)) = rho / (1 + rho) := by
  grind

/-- Putting r/3 in place of rho in the carbon fraction for silane gives the carbon fraction for trisilane, r/(3 + 2r). -/
theorem silane_formula_at_r_div_three_eq_trisilane_formula (r : ℝ) (hr : 0 < r) :
    r / 3 / (1 + 2 * (r / 3)) = r / (3 + 2 * r) := by
  field_simp

/-- With trisilane, the carbon fraction differs from one half by 1/2 − y = 3/(2(3 + 2r)). -/
theorem half_sub_carbon_fraction_trisilane (r : ℝ) (hr : 0 < r) :
    1 / 2 - r / (3 + 2 * r) = 3 / (2 * (3 + 2 * r)) := by
  field_simp
  ring

/-- When trisilane leaves nu Si atoms and methylsilane leaves sig Si and kap C atoms on average, the difference 1/2 − y equals (nu − (kap − sig) r)/(2(nu + (sig + kap) r)). -/
theorem half_sub_carbon_fraction_general_yields (r nu sig kap : ℝ) (hr : 0 < r) (hnu : 0 < nu) (hsig : 0 < sig) (hkap : 0 < kap) :
    1 / 2 - kap * r / (nu + (sig + kap) * r) = (nu - (kap - sig) * r) / (2 * (nu + (sig + kap) * r)) := by
  field_simp
  ring

/-- With trisilane, the derivative of the carbon fraction with respect to the molecular ratio r is 3/(3 + 2r)². -/
theorem deriv_carbon_fraction_trisilane (r : ℝ) (hr : 0 < r) :
    deriv (fun r ↦ r / (3 + 2 * r)) r = 3 / (3 + 2 * r) ^ 2 := by
  have hder : HasDerivAt (fun r ↦ r / (3 + 2 * r)) _ r :=
    (hasDerivAt_id' _).fun_div (((hasDerivAt_id' _).const_mul 2).const_add 3) (by positivity)
  rw [hder.deriv]
  ring

end CarbonFractionOfASiC
